import Mathlib

/-!
# Composition of an alloy deposit with the nobler metal at its diffusion limit

Two metals, the nobler A and the less noble B, are deposited together and do not redissolve. Ions of A cross a stagnant layer of thickness dl by steady diffusion alone, with diffusivity Dm; z is the distance from the metal. Their concentration is cb at the outer edge and cs at the metal, written csol when an irreversible first-order surface reaction with rate constant k consumes them.

For the composition, A deposits at its limiting current density iL and B carries the rest of the metal current density eta·itot. Here itot is the total current density and eta the fraction of it that deposits metal. nA and nB are the electrons taken up per deposited atom, and xA is the mole fraction of A in the deposit. Where the current is uneven, its local density is 1 + s·u times the mean: s is the largest relative deviation, u the local fraction of it.
-/

open Real

namespace CompositionOfAnAlloyDepositWith

/-- For a linear concentration profile across the layer, the diffusivity times the concentration gradient is Dm·(cb − cs)/dl. -/
theorem diffusion_flux_of_linear_profile (cb cs dl Dm z : ℝ) (hcb : 0 < cb) (hcs : 0 < cs) (hdl : 0 < dl) (hDm : 0 < Dm)
    (hz : 0 < z) :
    Dm * deriv (fun z ↦ cs + (cb - cs) * z / dl) z = Dm * (cb - cs) / dl := by
  have hder : HasDerivAt (fun z ↦ cs + (cb - cs) * z / dl) _ z :=
    (((hasDerivAt_id' _).const_mul (cb - cs)).div_const dl).const_add cs
  rw [hder.deriv]
  ring

/-- With the surface concentration csol = cb/(1 + k·dl/Dm), the diffusion flux to the metal equals the rate of the surface reaction. -/
theorem surface_concentration_balances_diffusion_and_reaction (cb dl Dm k csol : ℝ) (hcb : 0 < cb) (hdl : 0 < dl) (hDm : 0 < Dm) (hk : 0 < k)
    (ecsol : csol = cb / (1 + k * dl / Dm)) :
    Dm * (cb - csol) / dl = k * csol := by
  subst ecsol
  field_simp
  ring

/-- The flux consumed at the metal is the limiting diffusion flux Dm·cb/dl times K/(1 + K), where K = k·dl/Dm. -/
theorem reaction_flux_as_fraction_of_limiting_flux (cb dl Dm k csol : ℝ) (hcb : 0 < cb) (hdl : 0 < dl) (hDm : 0 < Dm) (hk : 0 < k)
    (ecsol : csol = cb / (1 + k * dl / Dm)) :
    k * csol = Dm * cb / dl * (k * dl / Dm) / (1 + k * dl / Dm) := by
  subst ecsol
  field_simp

/-- If both metals take up the same number of electrons per atom, the mole fraction of A is its limiting current density divided by the metal current density, iL/(eta·itot). -/
theorem mole_fraction_for_equal_valences (iL itot eta nA : ℝ) (hiL : 0 < iL) (hitot : 0 < itot) (heta : 0 < eta) (hnA : 0 < nA)
    (hne : iL / nA + (eta * itot - iL) / nA ≠ 0) :
    iL / nA / (iL / nA + (eta * itot - iL) / nA) = iL / (eta * itot) := by
  field_simp
  ring

/-- If A takes up one electron per atom and B two, the mole fraction of A is 2·iL/(iL + eta·itot). -/
theorem mole_fraction_for_valences_one_and_two (iL itot eta : ℝ) (hiL : 0 < iL) (hitot : 0 < itot) (heta : 0 < eta)
    (hne : iL / 1 + (eta * itot - iL) / 2 ≠ 0) :
    iL / 1 / (iL / 1 + (eta * itot - iL) / 2) = 2 * iL / (iL + eta * itot) := by
  grind

/-- At fixed iL and eta, the relative change of the mole fraction of A per relative change of the total current density is −(1 + (nA/nB − 1)·xA). -/
theorem relative_sensitivity_of_mole_fraction_to_current (iL itot eta nA nB xA : ℝ) (hiL : 0 < iL) (hitot : 0 < itot) (heta : 0 < eta)
    (hnA : 0 < nA) (hnB : 0 < nB) (hne : iL / nA + (eta * itot - iL) / nB ≠ 0)
    (hne1 : xA ≠ 0) (exA : xA = iL / nA / (iL / nA + (eta * itot - iL) / nB)) :
    itot * deriv (fun itot ↦ iL / nA / (iL / nA + (eta * itot - iL) / nB)) itot / xA = -(1 + (nA / nB - 1) * xA) := by
  subst exA
  have hder : HasDerivAt (fun itot ↦ iL / nA / (iL / nA + (eta * itot - iL) / nB)) _ itot :=
    (hasDerivAt_const _ (iL / nA)).fun_div (((((hasDerivAt_id' _).const_mul eta).sub_const iL).div_const nB).const_add (iL / nA)) hne
  rw [hder.deriv]
  grind

/-- For equal valences and fixed iL and eta, take the two places where the current density is a fraction s·u above and below its mean. Their mole fractions of A average to 1/(1 − s²·u²) times the value at the mean current density. -/
theorem mean_mole_fraction_at_paired_currents (s u : ℝ) (hs : 0 < s) (hu : 0 < u) (hne : 1 - s * u ≠ 0) (hne1 : 1 - s ^ 2 * u ^ 2 ≠ 0) :
    (1 / (1 + s * u) + 1 / (1 - s * u)) / 2 = 1 / (1 - s ^ 2 * u ^ 2) := by
  field_simp
  ring

end CompositionOfAnAlloyDepositWith
